import Mathlib

/-!
# Two steps toward the third-moment sum rule of the electron gas

The third frequency moment of the density response of a uniform, isotropic electron gas with a parabolic band and Coulomb interaction has a kinetic and an interaction part. Units are ħ = m = 1, with m the band mass.

In the kinetic part, q is the wave number of a density wave along z, and pz is an electron's momentum along z. Changing pz to pz ± q changes the kinetic energy by ω± = q²/2 ± q·pz, where q²/2 is the recoil frequency.

The interaction part contains an integral over wave vectors k of S(k) − 1, with S the static structure factor, weighted by (u + x)²/(1 + 2ux + x²) − u². Here u is the cosine of the angle between k and the z axis, and x = q/|k|.
-/

open Real

namespace TwoStepsTowardTheThirdMoment

/-- For q > 0, the cubes of the transition frequencies ω± = q²/2 ± q·pz add up to q²((q²/2)² + 3q²·pz²). -/
theorem sum_of_cubed_transition_frequencies (q pz : ℝ) (hq : 0 < q) :
    (q ^ 2 / 2 + q * pz) ^ 3 + (q ^ 2 / 2 - q * pz) ^ 3 = q ^ 2 * ((q ^ 2 / 2) ^ 2 + 3 * q ^ 2 * pz ^ 2) := by
  ring

/-- At fixed u, the term (u + x)²/(1 + 2ux + x²) of the interaction weight has derivative 2u(1 − u²) with respect to x at x = 0. -/
theorem interaction_weight_slope_at_zero_wave_number (u : ℝ) (hne : 1 + 2 * u * 0 + 0 ^ 2 ≠ 0) :
    deriv (fun x ↦ (u + x) ^ 2 / (1 + 2 * u * x + x ^ 2)) 0 = 2 * u * (1 - u ^ 2) := by
  have hder : HasDerivAt (fun x ↦ (u + x) ^ 2 / (1 + 2 * u * x + x ^ 2)) _ 0 :=
    (((hasDerivAt_id' _).const_add u).fun_pow 2).fun_div ((((hasDerivAt_id' _).const_mul (2 * u)).const_add 1).fun_add ((hasDerivAt_id' _).fun_pow 2)) (by positivity)
  rw [hder.deriv]
  ring

end TwoStepsTowardTheThirdMoment
